import Mathlib

/-!
# Activity coefficients in a dense gas with a scarce transition state

A dense gas at fixed temperature T contains two abundant species, 1 and 2, with concentrations y1 and y2, and a transition state with concentration x. Its residual Helmholtz energy per volume, divided by RT, is taken to be the quadratic form b11·y1² + 2·b12·y1·y2 + b22·y2² + 2·b1x·y1·x + 2·b2x·y2·x + bxx·x². Here b11, b22 and bxx are the second virial coefficients for pairs of like particles, and b12, b1x and b2x those for unlike pairs, with the index x for the transition state. All six coefficients, y1 and y2 are assumed positive. The derivative of this form with respect to the concentration of one species, with the other concentrations fixed, is ln γ, where γ is the activity coefficient of that species.
-/

open Real

namespace ActivityCoefficientsInADenseGas

/-- When the concentration of the transition state is zero, ln γ of species 1 is 2(b11·y1 + b12·y2). -/
theorem ln_activity_coeff_species_one_without_transition_state (y1 y2 b11 b12 b22 b1x b2x bxx : ℝ) (hy1 : 0 < y1) (hy2 : 0 < y2) (hb11 : 0 < b11)
    (hb12 : 0 < b12) (hb22 : 0 < b22) (hb1x : 0 < b1x) (hb2x : 0 < b2x) (hbxx : 0 < bxx) :
    deriv (fun y1 ↦ b11 * y1 ^ 2 + 2 * b12 * y1 * y2 + b22 * y2 ^ 2 + 2 * b1x * y1 * 0 + 2 * b2x * y2 * 0 + bxx * 0 ^ 2) y1 = 2 * (b11 * y1 + b12 * y2) := by
  have hder : HasDerivAt (fun y1 ↦ b11 * y1 ^ 2 + 2 * b12 * y1 * y2 + b22 * y2 ^ 2 + 2 * b1x * y1 * 0 + 2 * b2x * y2 * 0 + bxx * 0 ^ 2) _ y1 :=
    (((((((hasDerivAt_id' _).fun_pow 2).const_mul b11).fun_add (((hasDerivAt_id' _).const_mul (2 * b12)).mul_const y2)).add_const (b22 * y2 ^ 2)).fun_add (((hasDerivAt_id' _).const_mul (2 * b1x)).mul_const 0)).add_const (2 * b2x * y2 * 0)).add_const (bxx * 0 ^ 2)
  rw [hder.deriv]
  ring

/-- At zero concentration of the transition state, its own ln γ is 2(b1x·y1 + b2x·y2). -/
theorem ln_activity_coeff_transition_state_at_zero_concentration (y1 y2 b11 b12 b22 b1x b2x bxx : ℝ) (hy1 : 0 < y1) (hy2 : 0 < y2) (hb11 : 0 < b11)
    (hb12 : 0 < b12) (hb22 : 0 < b22) (hb1x : 0 < b1x) (hb2x : 0 < b2x) (hbxx : 0 < bxx) :
    deriv (fun x ↦ b11 * y1 ^ 2 + 2 * b12 * y1 * y2 + b22 * y2 ^ 2 + 2 * b1x * y1 * x + 2 * b2x * y2 * x + bxx * x ^ 2) 0 = 2 * (b1x * y1 + b2x * y2) := by
  have hder : HasDerivAt (fun x ↦ b11 * y1 ^ 2 + 2 * b12 * y1 * y2 + b22 * y2 ^ 2 + 2 * b1x * y1 * x + 2 * b2x * y2 * x + bxx * x ^ 2) _ 0 :=
    ((((hasDerivAt_id' _).const_mul (2 * b1x * y1)).const_add (b11 * y1 ^ 2 + 2 * b12 * y1 * y2 + b22 * y2 ^ 2)).fun_add ((hasDerivAt_id' _).const_mul (2 * b2x * y2))).fun_add (((hasDerivAt_id' _).fun_pow 2).const_mul bxx)
  rw [hder.deriv]
  ring

end ActivityCoefficientsInADenseGas
